import Mathlib

/-!
# Virtual-source velocity and saturation voltage of a two-cell transistor channel

The channel of a field-effect transistor is split into two cells in series, which reflect non-degenerate carriers incoherently. The cell next to the virtual source has length x and reflection probability rx; the cell on the drain side has length y and reflection probability ry. Both share the backscattering mean free path z, and a cell of length d is taken to reflect with probability d/(d + z).

At large drain voltage, no carrier is assumed to return from the second cell to the first. The virtual-source velocity is then (1 − rx)/(1 + rx) times v_T, the mean speed of each carrier stream at the virtual source. The saturation voltage, defined as this velocity times the channel length x + y divided by the apparent low-voltage mobility, is (1 − rx·ry)/((1 + rx)(1 − ry)) times 2k_BT/q, with temperature T and elementary charge q.
-/

open Real

namespace VirtualSourceVelocityAndSaturationVoltage

/-- The virtual-source velocity in units of v_T, written with the reflection probability of the first cell as (1 − rx)/(1 + rx), equals z/(z + 2x). -/
theorem virtual_source_velocity_ratio_eq_mean_free_path_form (x z rx : ℝ) (hx : 0 < x) (hz : 0 < z) (erx : rx = x / (x + z)) :
    (1 - rx) / (1 + rx) = z / (z + 2 * x) := by
  subst erx
  field_simp
  ring

/-- The saturation voltage in units of 2k_BT/q, written with the reflection probabilities of the two cells, equals the sum of mean free path and channel length divided by z + 2x. -/
theorem saturation_voltage_ratio_eq_mean_free_path_form (x y z rx ry : ℝ) (hx : 0 < x) (hy : 0 < y) (hz : 0 < z) (hne : (1 + rx) * (1 - ry) ≠ 0)
    (erx : rx = x / (x + z)) (ery : ry = y / (y + z)) :
    (1 - rx * ry) / ((1 + rx) * (1 - ry)) = (z + x + y) / (z + 2 * x) := by
  subst ery erx
  grind

end VirtualSourceVelocityAndSaturationVoltage
